import Mathlib

/-!
# Single-level interface traps: occupancy, time constants and conductance

Identical single-level interface traps in an n-type silicon capacitor exchange electrons with the conduction band alone. The electrons are nondegenerate, and the emission rate per filled trap is constant.

c0 is the capture coefficient, n0 the steady electron density at the surface and f0 the steady trap occupancy; f1 is the momentary occupancy. The trap time constant τ is steady occupancy/(c0 · surface density). Where two biases A and B are compared, n0 and f0 belong to A, and r0 is the surface density at B divided by that at A.

In the Fermi function, s is the change of surface potential times q/kT, and x is (E_t − E_F)/kT at s = 0, with E_t the effective trap level. In the frequency comparison, x = ω₁τ and k0 = ω₂/ω₁. G_p is the parallel conductance of the traps.
-/

open Real

namespace SingleLevelInterfaceTrapsOccupancyTime

/-- At fixed surface electron density, the derivative of the net capture rate per trap with respect to the occupancy f1 is −c0·n0/f0. -/
theorem deriv_net_capture_rate_wrt_occupancy (f0 f1 c0 n0 : ℝ) (hf0 : 0 < f0) (hf1 : 0 < f1) (hc0 : 0 < c0) (hn0 : 0 < n0) :
    deriv (fun f1 ↦ c0 * n0 * (1 - f1) - c0 * n0 * (1 - f0) / f0 * f1) f1 = (-c0) * n0 / f0 := by
  have hder : HasDerivAt (fun f1 ↦ c0 * n0 * (1 - f1) - c0 * n0 * (1 - f0) / f0 * f1) _ f1 :=
    (((hasDerivAt_id' _).const_sub 1).const_mul (c0 * n0)).fun_sub ((hasDerivAt_id' _).const_mul (c0 * n0 * (1 - f0) / f0))
  rw [hder.deriv]
  field_simp
  ring

/-- The derivative of the equilibrium trap occupancy with respect to the reduced surface potential s is the occupied fraction times the empty fraction. -/
theorem deriv_fermi_occupancy_wrt_surface_potential (x s : ℝ) (hx : 0 < x) (hs : 0 < s) :
    deriv (fun s ↦ 1 / (1 + exp (x - s))) s = 1 / (1 + exp (x - s)) * (1 - 1 / (1 + exp (x - s))) := by
  have hder : HasDerivAt (fun s ↦ 1 / (1 + exp (x - s))) _ s :=
    (hasDerivAt_const _ 1).fun_div (((hasDerivAt_id' _).const_sub x).exp.const_add 1) (by positivity)
  rw [hder.deriv]
  field_simp
  ring

/-- The trap time constant at bias A divided by that at bias B is 1 + (r0 − 1)·f0. The occupancy at B is r0·f0/(r0·f0 + 1 − f0). -/
theorem time_constant_ratio_between_biases (f0 c0 n0 r0 : ℝ) (hf0 : 0 < f0) (hc0 : 0 < c0) (hn0 : 0 < n0) (hr0 : 0 < r0)
    (hne : r0 * f0 / (r0 * f0 + 1 - f0) / (c0 * r0 * n0) ≠ 0) (hne1 : r0 * f0 + 1 - f0 ≠ 0) :
    f0 / (c0 * n0) / (r0 * f0 / (r0 * f0 + 1 - f0) / (c0 * r0 * n0)) = 1 + (r0 - 1) * f0 := by
  field_simp
  ring

/-- The sensitivity ∂ln(G_p/ω)/∂ln τ has the form (1 − ω²τ²)/(1 + ω²τ²). Its value at ω₁ minus its value at ω₂ is 2(k0² − 1)/(k0² + 1 + 1/x² + k0²x²). -/
theorem sensitivity_difference_between_frequencies (x k0 : ℝ) (hx : 0 < x) (hk0 : 0 < k0) :
    (1 - x ^ 2) / (1 + x ^ 2) - (1 - k0 ^ 2 * x ^ 2) / (1 + k0 ^ 2 * x ^ 2) = 2 * (k0 ^ 2 - 1) / (k0 ^ 2 + 1 + 1 / x ^ 2 + k0 ^ 2 * x ^ 2) := by
  field_simp
  ring

end SingleLevelInterfaceTrapsOccupancyTime
